import Mathlib

/-!
# Derivatives of the conduction-band edge below a barrier-lowering strip in a Schottky contact

A stacking fault meets a reverse-biased Schottky contact on an n-type semiconductor and lowers the band edge at the interface by Δ on a strip, taken as infinitely long. The semiconductor is treated as a half-space in a uniform field of magnitude F, with unchanged space charge, so the change of the band edge obeys Laplace's equation. The conduction-band edge is then

U(x, z) = Φ − qFz − (Δ/π)·B(x, z),
B(x, z) = arctan((a − x)/z) + arctan((a + x)/z),

where Φ is the unfaulted barrier and q the elementary charge. In the theorems, a is half the strip's width, x is the coordinate along the interface across the strip, measured from its centre line, and z is the depth in the semiconductor. Thus −B is the fault's change of the band edge in units of Δ/π. The theorems compute its depth derivative and the lateral derivative of B.
-/

open Real

namespace DerivativesOfTheConductionBandEdge

/-- For positive x, z and a, the derivative with respect to the depth z of −B, the change of the band edge in units of Δ/π, is (a − x)/((a − x)² + z²) + (a + x)/((a + x)² + z²). -/
theorem depth_derivative_of_band_edge_change (x z a : ℝ) (hx : 0 < x) (hz : 0 < z) (ha : 0 < a) (hne : (a - x) ^ 2 + z ^ 2 ≠ 0) :
    deriv (fun z ↦ -(arctan ((a - x) / z) + arctan ((a + x) / z))) z = (a - x) / ((a - x) ^ 2 + z ^ 2) + (a + x) / ((a + x) ^ 2 + z ^ 2) := by
  have hder : HasDerivAt (fun z ↦ -(arctan ((a - x) / z) + arctan ((a + x) / z))) _ z :=
    (((hasDerivAt_const _ (a - x)).fun_div (hasDerivAt_id' _) (by positivity)).arctan.fun_add ((hasDerivAt_const _ (a + x)).fun_div (hasDerivAt_id' _) (by positivity)).arctan).fun_neg
  rw [hder.deriv]
  field_simp
  ring

/-- For positive x, z and a, the derivative with respect to the lateral coordinate x of B, the lowering of the band edge in units of Δ/π, is z/((a + x)² + z²) − z/((a − x)² + z²). -/
theorem lateral_derivative_of_band_edge_lowering (x z a : ℝ) (hx : 0 < x) (hz : 0 < z) (ha : 0 < a) (hne : (a - x) ^ 2 + z ^ 2 ≠ 0) :
    deriv (fun x ↦ arctan ((a - x) / z) + arctan ((a + x) / z)) x = z / ((a + x) ^ 2 + z ^ 2) - z / ((a - x) ^ 2 + z ^ 2) := by
  have hder : HasDerivAt (fun x ↦ arctan ((a - x) / z) + arctan ((a + x) / z)) _ x :=
    (((hasDerivAt_id' _).const_sub a).div_const z).arctan.fun_add (((hasDerivAt_id' _).const_add a).div_const z).arctan
  rw [hder.deriv]
  field_simp
  ring

end DerivativesOfTheConductionBandEdge
